import Mathlib

/-!
# Weighted density approximation for a triangular crystal of hard disks

The modified weighted density approximation (MWDA) gives a crystal the excess free energy of a liquid at a weighted density. Hard disks (diameter σ) form a triangular crystal of packing fraction es, with Gaussian peaks ∝ exp(−αr²). The liquid has packing fraction y, density ρ and pressure p; β=1/kT. Assumed are the scaled-particle equation βp/ρ=1/(1−y)² and the direct correlation function c=−[gc+b1·Ω+b2·(1−r²/σ²)] for r<σ, zero outside. Ω is the overlap fraction of two disks at distance r, and gc the pair distribution's contact value. phi1 and phi2 are the first and second y-derivatives of φ, the excess free energy per particle over kT; chi=∂(βp)/∂ρ. t0, t1, t2 are sums, over nonzero reciprocal lattice vectors G, of exp(−G²/(2α)) times the Fourier transforms of the core shapes 1, Ω, 1−r²/σ², divided by the disk area. Closed forms in y enter as hypotheses.
-/

open Real

namespace WeightedDensityApproximationForATriangular

/-- The excess free energy φ = −ln(1 − y) + y/(1 − y) has the derivative phi1 = (2 − y)/(1 − y)² with respect to the packing fraction. -/
theorem excess_free_energy_derivative (y phi1 : ℝ) (hy : 0 < y) (hne : (1 - y) ^ 2 ≠ 0) (hne1 : 1 - y ≠ 0)
    (ephi1 : phi1 = (2 - y) / (1 - y) ^ 2) :
    deriv (fun y ↦ (-log (1 - y)) + y / (1 - y)) y = phi1 := by
  subst ephi1
  have hder : HasDerivAt (fun y ↦ (-log (1 - y)) + y / (1 - y)) _ y :=
    (((hasDerivAt_id' _).const_sub 1).log hne1).fun_neg.fun_add ((hasDerivAt_id' _).fun_div ((hasDerivAt_id' _).const_sub 1) hne1)
  rw [hder.deriv]
  field_simp
  ring

/-- With the contact value gc = (2 − y)/[2(1 − y)²], the virial expression 1 + 2y·gc for βp/ρ equals the scaled-particle value 1/(1 − y)². -/
theorem virial_pressure_matches_scaled_particle (y gc : ℝ) (hy : 0 < y) (hne : 2 * (1 - y) ^ 2 ≠ 0) (hne1 : (1 - y) ^ 2 ≠ 0)
    (egc : gc = (2 - y) / (2 * (1 - y) ^ 2)) :
    1 + 2 * y * gc = 1 / (1 - y) ^ 2 := by
  subst egc
  grind

/-- The coefficients gc = (2 − y)/[2(1 − y)²], b1 = 2y/(1 − y)³ and b2 = y/[2(1 − y)²] add up to chi = (1 + y)/(1 − y)³. This is the condition c = −chi at r = 0. -/
theorem coefficients_satisfy_origin_condition (y b1 b2 chi gc : ℝ) (hy : 0 < y) (hne : (1 - y) ^ 3 ≠ 0) (hne1 : 2 * (1 - y) ^ 2 ≠ 0)
    (eb1 : b1 = 2 * y / (1 - y) ^ 3) (eb2 : b2 = y / (2 * (1 - y) ^ 2))
    (echi : chi = (1 + y) / (1 - y) ^ 3) (egc : gc = (2 - y) / (2 * (1 - y) ^ 2)) :
    gc + b1 + b2 = chi := by
  subst egc echi eb2 eb1
  field_simp
  ring

/-- The model coefficients satisfy y(4gc + b1 + 2b2) = chi − 1, the form that the compressibility sum rule takes for this direct correlation function. -/
theorem coefficients_satisfy_compressibility_sum_rule (y b1 b2 chi gc : ℝ) (hy : 0 < y) (hne : (1 - y) ^ 3 ≠ 0) (hne1 : 2 * (1 - y) ^ 2 ≠ 0)
    (eb1 : b1 = 2 * y / (1 - y) ^ 3) (eb2 : b2 = y / (2 * (1 - y) ^ 2))
    (echi : chi = (1 + y) / (1 - y) ^ 3) (egc : gc = (2 - y) / (2 * (1 - y) ^ 2)) :
    y * (4 * gc + b1 + 2 * b2) = chi - 1 := by
  subst egc echi eb2 eb1
  grind

/-- The model coefficients satisfy b1 + b2 = y(5 − y)/[2(1 − y)³], the condition at the origin with the contact value inserted. -/
theorem b1_add_b2_closed_form (y b1 b2 : ℝ) (hy : 0 < y) (hne : (1 - y) ^ 3 ≠ 0) (hne1 : 2 * (1 - y) ^ 2 ≠ 0)
    (hne2 : 2 * (1 - y) ^ 3 ≠ 0) (eb1 : b1 = 2 * y / (1 - y) ^ 3)
    (eb2 : b2 = y / (2 * (1 - y) ^ 2)) :
    b1 + b2 = y * (5 - y) / (2 * (1 - y) ^ 3) := by
  subst eb2 eb1
  field_simp
  ring

/-- The model coefficients satisfy b1 + 2b2 = y(3 − y)/(1 − y)³, the compressibility sum rule with the contact value inserted. -/
theorem b1_add_two_b2_closed_form (y b1 b2 : ℝ) (hy : 0 < y) (hne : (1 - y) ^ 3 ≠ 0) (hne1 : 2 * (1 - y) ^ 2 ≠ 0)
    (eb1 : b1 = 2 * y / (1 - y) ^ 3) (eb2 : b2 = y / (2 * (1 - y) ^ 2)) :
    b1 + 2 * b2 = y * (3 - y) / (1 - y) ^ 3 := by
  subst eb2 eb1
  field_simp
  ring

/-- For the model liquid, with phi2 = (3 − y)/(1 − y)³, the expression (4gc + b1 + 2b2 − y·phi2)/(2·phi1) for the MWDA weight function at zero wave vector equals 1. -/
theorem model_weight_is_normalised (y b1 b2 gc phi1 phi2 : ℝ) (hy : 0 < y) (hne : (1 - y) ^ 3 ≠ 0)
    (hne1 : 2 * (1 - y) ^ 2 ≠ 0) (hne2 : (1 - y) ^ 2 ≠ 0) (hne3 : 2 * phi1 ≠ 0)
    (eb1 : b1 = 2 * y / (1 - y) ^ 3) (eb2 : b2 = y / (2 * (1 - y) ^ 2))
    (egc : gc = (2 - y) / (2 * (1 - y) ^ 2)) (ephi1 : phi1 = (2 - y) / (1 - y) ^ 2)
    (ephi2 : phi2 = (3 - y) / (1 - y) ^ 3) :
    (4 * gc + b1 + 2 * b2 - y * phi2) / (2 * phi1) = 1 := by
  subst ephi2 ephi1 egc eb2 eb1
  grind

/-- Take the MWDA equation y = es·[1 + (gc·t0 + b1·t1 + b2·t2)/(2·phi1)] for the weighted packing fraction y. Its left side minus its right side, multiplied by (1 − y)(2 − y), equals the cubic [y − es(1 + t0/4)](1 − y)(2 − y) − es·y·[t1 + t2(1 − y)/4]. -/
theorem mwda_equation_cleared_to_cubic (y es t0 t1 t2 b1 b2 gc phi1 : ℝ) (hy : 0 < y) (hes : 0 < es) (hne : (1 - y) ^ 3 ≠ 0)
    (hne1 : 2 * (1 - y) ^ 2 ≠ 0) (hne2 : (1 - y) ^ 2 ≠ 0) (hne3 : 2 * phi1 ≠ 0)
    (eb1 : b1 = 2 * y / (1 - y) ^ 3) (eb2 : b2 = y / (2 * (1 - y) ^ 2))
    (egc : gc = (2 - y) / (2 * (1 - y) ^ 2)) (ephi1 : phi1 = (2 - y) / (1 - y) ^ 2) :
    (y - es * (1 + (gc * t0 + b1 * t1 + b2 * t2) / (2 * phi1))) * (1 - y) * (2 - y) = (y - es * (1 + t0 / 4)) * (1 - y) * (2 - y) - es * y * (t1 + t2 * (1 - y) / 4) := by
  subst ephi1 egc eb2 eb1
  grind

/-- Take the MWDA equation for infinitely narrow peaks, 2y·phi1 + es·y·phi2 = chi, with y the weighted packing fraction. Its left side minus its right side, multiplied by (1 − y)³, equals y(es − y)(3 − y) − (1 − y)³. -/
theorem narrow_peak_equation_cleared_to_polynomial (y es chi phi1 phi2 : ℝ) (hy : 0 < y) (hes : 0 < es) (hne : (1 - y) ^ 3 ≠ 0)
    (hne1 : (1 - y) ^ 2 ≠ 0) (echi : chi = (1 + y) / (1 - y) ^ 3)
    (ephi1 : phi1 = (2 - y) / (1 - y) ^ 2) (ephi2 : phi2 = (3 - y) / (1 - y) ^ 3) :
    (2 * y * phi1 + es * y * phi2 - chi) * (1 - y) ^ 3 = y * (es - y) * (3 - y) - (1 - y) ^ 3 := by
  subst ephi2 ephi1 echi
  grind

end WeightedDensityApproximationForATriangular
